import Mathlib

/-!
# Screening of a parallel magnetic field by a superconducting film in the London model

A superconducting film lies in a uniform static field Bs, directed along z, parallel to its faces. It has total thickness ds and consists of a core of thickness Ds between two current-free surface layers, each of thickness ts. The London depth is ls, the vacuum permeability is mus, and x is the position across the film, measured from its midplane. The London model's results are taken as given: in the core the field is Bs·cosh(x/ls)/cosh(Ds/(2·ls)), and Jy is the current density along y. The screened thickness sfull, defined as −mus times the magnetic moment divided by face area and Bs, equals ds − 2·ts − 2·ls·tanh(us), where us = (ds − 2·ts)/(2·ls) is the core's half-thickness in London depths. The length a is an offset in the total thickness. Bs, mus, ls, Ds, ds and ts are positive.
-/

open Real

namespace ScreeningOfAParallelMagneticField

/-- For x > 0, the field B(x) = Bs·cosh(x/ls)/cosh(Ds/(2·ls)) and the current density Jy = −Bs·sinh(x/ls)/(mus·ls·cosh(Ds/(2·ls))) satisfy Ampère's law, −dB/dx = mus·Jy. -/
theorem field_profile_and_screening_current_satisfy_ampere_law (x Bs ls Ds mus Jy : ℝ) (hx : 0 < x) (hBs : 0 < Bs) (hls : 0 < ls) (hDs : 0 < Ds)
    (hmus : 0 < mus) (eJy : Jy = (-Bs) * sinh (x / ls) / (mus * ls * cosh (Ds / (2 * ls)))) :
    -deriv (fun x ↦ Bs * cosh (x / ls) / cosh (Ds / (2 * ls))) x = mus * Jy := by
  subst eJy
  have hder : HasDerivAt (fun x ↦ Bs * cosh (x / ls) / cosh (Ds / (2 * ls))) _ x :=
    (((hasDerivAt_id' _).div_const ls).cosh.const_mul Bs).div_const (cosh (Ds / (2 * ls)))
  rw [hder.deriv]
  field_simp

/-- At fixed London depth, increasing the total thickness by a > 0 and the thickness of each surface layer by a/2 leaves the screened thickness unchanged. -/
theorem screened_thickness_unchanged_when_surface_layers_absorb_offset (a ls ds ts us sfull : ℝ) (ha : 0 < a) (hls : 0 < ls) (hds : 0 < ds) (hts : 0 < ts)
    (eus : us = (ds - 2 * ts) / (2 * ls)) (esfull : sfull = ds - 2 * ts - 2 * ls * tanh us) :
    ds + a - 2 * (ts + a / 2) - 2 * ls * tanh ((ds + a - 2 * (ts + a / 2)) / (2 * ls)) = sfull := by
  subst esfull eus
  ring

end ScreeningOfAParallelMagneticField
